import Mathlib

/-!
# Upper bound on the mean dopant cluster size in a crystal

Each site of an infinite crystal lattice holds a dopant independently with probability p. Two dopants are linked when their separation is at most a fixed range, and each site has y other sites within this range (y ≥ 2). A cluster is a set of dopants joined by links. Counting the paths that start at a given dopant and never return directly to the previous site gives (1 + p)/(1 − (y − 1)p) as an upper bound on the mean number of dopants in its cluster, for (y − 1)p < 1. The symbol x stands for 1 − (y − 1)p, so that p = (1 − x)/(y − 1). It is the relative distance of the dopant concentration below the value at which this bound diverges.
-/

open Real

namespace UpperBoundOnTheMeanDopant

/-- The derivative of the mean cluster size bound with respect to the occupation probability p, taken at p = 0, equals the number y of sites within link range of a site. -/
theorem deriv_cluster_size_bound_at_zero_occupation (y : ℝ) (hy : 0 < y) (hne : 1 - (y - 1) * 0 ≠ 0) :
    deriv (fun p ↦ (1 + p) / (1 - (y - 1) * p)) 0 = y := by
  have hder : HasDerivAt (fun p ↦ (1 + p) / (1 - (y - 1) * p)) _ 0 :=
    ((hasDerivAt_id' _).const_add 1).fun_div (((hasDerivAt_id' _).const_mul (y - 1)).const_sub 1) (by positivity)
  rw [hder.deriv]
  ring

/-- Expressed through the relative distance x below the concentration where it diverges, the mean cluster size bound equals a term proportional to 1/x minus the constant 1/(y − 1). -/
theorem cluster_size_bound_eq_inverse_distance_sub_const (x y : ℝ) (hx : 0 < x) (hy : 0 < y) (hne : 1 - (y - 1) * ((1 - x) / (y - 1)) ≠ 0)
    (hne1 : y - 1 ≠ 0) (hne2 : (y - 1) * x ≠ 0) :
    (1 + (1 - x) / (y - 1)) / (1 - (y - 1) * ((1 - x) / (y - 1))) = y / ((y - 1) * x) - 1 / (y - 1) := by
  grind

end UpperBoundOnTheMeanDopant
